import Mathlib

/-!
# Darwin–Hamilton equations for a mosaic crystal plate

A steady, collimated, monochromatic beam enters a mosaic crystal plate whose blocks scatter incoherently. Incident and diffracted beams exchange power with probability sg per unit path length; m is their common linear attenuation coefficient, and As = m + sg. The path coordinate is x = depth/γ and the full path length is L = thickness/γ, where γ = cos θ (symmetric Laue case) or sin θ (symmetric Bragg case), θ being the Bragg angle. The incident and diffracted powers P₀, P₁, in units of the incoming power, are taken to obey the Darwin–Hamilton equations dP₀/dx = −As·P₀ + sg·P₁ and ±dP₁/dx = −As·P₁ + sg·P₀ (+ Laue, − Bragg). PL0, PL1 (Laue) and PB0, PB1 (Bragg) are closed-form expressions for P₀, P₁. Further, ks = √(m² + 2·m·sg) and Ns = ks·cosh(ks·L) + As·sinh(ks·L).
-/

open Real

namespace DarwinHamiltonEquationsForAMosaic

/-- In the Laue case, the powers PL0 = exp(−m·x)·(1 + exp(−2·sg·x))/2 and PL1 = exp(−m·x)·(1 − exp(−2·sg·x))/2 satisfy the equation for the incident beam, dPL0/dx = −As·PL0 + sg·PL1. -/
theorem laue_incident_power_satisfies_transfer_equation (sg m x As PL0 PL1 : ℝ) (hsg : 0 < sg) (hm : 0 < m) (hx : 0 < x) (eAs : As = m + sg)
    (ePL0 : PL0 = exp ((-m) * x) * (1 + exp ((-2) * sg * x)) / 2)
    (ePL1 : PL1 = exp ((-m) * x) * (1 - exp ((-2) * sg * x)) / 2) :
    deriv (fun x ↦ exp ((-m) * x) * (1 + exp ((-2) * sg * x)) / 2) x = (-As) * PL0 + sg * PL1 := by
  subst ePL1 ePL0 eAs
  have hder : HasDerivAt (fun x ↦ exp ((-m) * x) * (1 + exp ((-2) * sg * x)) / 2) _ x :=
    (((hasDerivAt_id' _).const_mul (-m)).exp.fun_mul (((hasDerivAt_id' _).const_mul ((-2) * sg)).exp.const_add 1)).div_const 2
  rw [hder.deriv]
  ring

/-- The Laue powers satisfy the equation for the diffracted beam, dPL1/dx = −As·PL1 + sg·PL0. -/
theorem laue_diffracted_power_satisfies_transfer_equation (sg m x As PL0 PL1 : ℝ) (hsg : 0 < sg) (hm : 0 < m) (hx : 0 < x) (eAs : As = m + sg)
    (ePL0 : PL0 = exp ((-m) * x) * (1 + exp ((-2) * sg * x)) / 2)
    (ePL1 : PL1 = exp ((-m) * x) * (1 - exp ((-2) * sg * x)) / 2) :
    deriv (fun x ↦ exp ((-m) * x) * (1 - exp ((-2) * sg * x)) / 2) x = (-As) * PL1 + sg * PL0 := by
  subst ePL1 ePL0 eAs
  have hder : HasDerivAt (fun x ↦ exp ((-m) * x) * (1 - exp ((-2) * sg * x)) / 2) _ x :=
    (((hasDerivAt_id' _).const_mul (-m)).exp.fun_mul (((hasDerivAt_id' _).const_mul ((-2) * sg)).exp.const_sub 1)).div_const 2
  rw [hder.deriv]
  ring

/-- In the Laue case, the power of the incident beam equals 1 at the entrance face, x = 0. -/
theorem laue_incident_power_is_one_at_entrance (sg m : ℝ) (hsg : 0 < sg) (hm : 0 < m) :
    exp ((-m) * 0) * (1 + exp ((-2) * sg * 0)) / 2 = 1 := by
  norm_num

/-- In the Laue case, the power of the diffracted beam is zero at the entrance face, x = 0. -/
theorem laue_diffracted_power_vanishes_at_entrance (sg m : ℝ) (hsg : 0 < sg) (hm : 0 < m) :
    exp ((-m) * 0) * (1 - exp ((-2) * sg * 0)) / 2 = 0 := by
  norm_num

/-- At fixed sg and m, the derivative of the Laue diffracted power with respect to the path length x is exp(−m·x)·((m + 2·sg)·exp(−2·sg·x) − m)/2. -/
theorem laue_diffracted_power_derivative_in_path_length (sg m x : ℝ) (hsg : 0 < sg) (hm : 0 < m) (hx : 0 < x) :
    deriv (fun x ↦ exp ((-m) * x) * (1 - exp ((-2) * sg * x)) / 2) x = exp ((-m) * x) * ((m + 2 * sg) * exp ((-2) * sg * x) - m) / 2 := by
  have hder : HasDerivAt (fun x ↦ exp ((-m) * x) * (1 - exp ((-2) * sg * x)) / 2) _ x :=
    (((hasDerivAt_id' _).const_mul (-m)).exp.fun_mul (((hasDerivAt_id' _).const_mul ((-2) * sg)).exp.const_sub 1)).div_const 2
  rw [hder.deriv]
  ring

/-- In the Bragg case, the powers PB0 = (ks·cosh(ks·(L − x)) + As·sinh(ks·(L − x)))/Ns and PB1 = sg·sinh(ks·(L − x))/Ns satisfy the equation for the diffracted beam, −dPB1/dx = −As·PB1 + sg·PB0. -/
theorem bragg_diffracted_power_satisfies_transfer_equation (sg m x L As ks Ns PB0 PB1 : ℝ) (hsg : 0 < sg) (hm : 0 < m) (hx : 0 < x) (hL : 0 < L)
    (eAs : As = m + sg) (eks : ks = √(m ^ 2 + 2 * m * sg))
    (eNs : Ns = ks * cosh (ks * L) + As * sinh (ks * L))
    (ePB0 : PB0 = (ks * cosh (ks * (L - x)) + As * sinh (ks * (L - x))) / Ns)
    (ePB1 : PB1 = sg * sinh (ks * (L - x)) / Ns) :
    -deriv (fun x ↦ sg * sinh (√(m ^ 2 + 2 * m * sg) * (L - x)) / (√(m ^ 2 + 2 * m * sg) * cosh (√(m ^ 2 + 2 * m * sg) * L) + (m + sg) * sinh (√(m ^ 2 + 2 * m * sg) * L))) x = (-As) * PB1 + sg * PB0 := by
  subst ePB1 ePB0 eNs eks eAs
  have hder : HasDerivAt (fun x ↦ sg * sinh (√(m ^ 2 + 2 * m * sg) * (L - x)) / (√(m ^ 2 + 2 * m * sg) * cosh (√(m ^ 2 + 2 * m * sg) * L) + (m + sg) * sinh (√(m ^ 2 + 2 * m * sg) * L))) _ x :=
    ((((hasDerivAt_id' _).const_sub L).const_mul (√(m ^ 2 + 2 * m * sg))).sinh.const_mul sg).div_const (√(m ^ 2 + 2 * m * sg) * cosh (√(m ^ 2 + 2 * m * sg) * L) + (m + sg) * sinh (√(m ^ 2 + 2 * m * sg) * L))
  rw [hder.deriv]
  ring

/-- In the Bragg case, the power of the incident beam equals 1 at the entrance face, x = 0. -/
theorem bragg_incident_power_is_one_at_entrance (sg m L : ℝ) (hsg : 0 < sg) (hm : 0 < m) (hL : 0 < L) :
    (√(m ^ 2 + 2 * m * sg) * cosh (√(m ^ 2 + 2 * m * sg) * (L - 0)) + (m + sg) * sinh (√(m ^ 2 + 2 * m * sg) * (L - 0))) / (√(m ^ 2 + 2 * m * sg) * cosh (√(m ^ 2 + 2 * m * sg) * L) + (m + sg) * sinh (√(m ^ 2 + 2 * m * sg) * L)) = 1 := by
  field_simp
  ring

/-- In the Bragg case, the power of the diffracted beam is zero at the back face, x = L. -/
theorem bragg_diffracted_power_vanishes_at_back_face (sg m L : ℝ) (hsg : 0 < sg) (hm : 0 < m) (hL : 0 < L) :
    sg * sinh (√(m ^ 2 + 2 * m * sg) * (L - L)) / (√(m ^ 2 + 2 * m * sg) * cosh (√(m ^ 2 + 2 * m * sg) * L) + (m + sg) * sinh (√(m ^ 2 + 2 * m * sg) * L)) = 0 := by
  norm_num

/-- At fixed path length x and attenuation coefficient m, the derivative of the Laue diffracted power with respect to the coupling sg, taken at sg = 0, is x·exp(−m·x). -/
theorem laue_diffracted_power_slope_at_zero_coupling (m x : ℝ) (hm : 0 < m) (hx : 0 < x) :
    deriv (fun sg ↦ exp ((-m) * x) * (1 - exp ((-2) * sg * x)) / 2) 0 = x * exp ((-m) * x) := by
  have hder : HasDerivAt (fun sg ↦ exp ((-m) * x) * (1 - exp ((-2) * sg * x)) / 2) _ 0 :=
    (((((hasDerivAt_id' _).const_mul (-2)).mul_const x).exp.const_sub 1).const_mul (exp ((-m) * x))).div_const 2
  rw [hder.deriv]
  simp
  ring

end DarwinHamiltonEquationsForAMosaic
